# The gradient of a QED Hartree–Fock energy without orbital derivatives, for electrons with no Coulomb repulsion

## Forces and moving orbitals

Suppose the force on a nucleus in a molecule coupled to an optical cavity is found by differentiating the energy. The orbital coefficients change with the geometry, so their derivatives appear, and obtaining them analytically means solving response equations for the nuclear coordinates. Simply leaving them out gives a wrong force in general, because the basis functions move with the nuclei and their overlap changes.

For self-consistent orbitals that depend differentiably on the geometry, the orbital derivatives can be eliminated exactly. What remains of them is one term containing the derivative of the overlap matrix. Such gradients are used in geometry optimisation and molecular dynamics; here the formula is for a mean-field model in a finite real basis, with one cavity mode and no Coulomb repulsion between electrons.

## The energy and its Fock matrix

Let \(x\) be a nuclear coordinate. The columns of \(C\) are the occupied spin orbitals, one electron each, and \(P=CC^T\) is the density matrix. The one-electron matrix is \(h\), the overlap matrix is \(S\), and \(d\) is the dipole matrix along the cavity polarisation with the coupling strength included. The matrix \(Q\) represents the square of the same one-electron operator.

In the coherent-state form of QED Hartree–Fock, the dipole self-energy is half the variance of the coupled dipole. For a single determinant this is \(\tfrac12\mathrm{tr}(QP)-\tfrac12\mathrm{tr}(dPdP)\). The energy and Fock matrix are therefore

\[
E=\mathrm{tr}(hP)+\tfrac12\mathrm{tr}(QP)-\tfrac12\mathrm{tr}(dPdP),\qquad F=h+\tfrac12Q-dPd .
\]

The orbitals satisfy \(C^TSC=1\) and \(FC=SCe\). The matrix \(e\) holds the Lagrange multipliers, usually written \(\varepsilon\), and need not be diagonal.

## What the theorem says

With primes for derivatives at \(x\), `qed_hf_gradient` states that

\[
E'=\mathrm{tr}(h'P)+\tfrac12\mathrm{tr}(Q'P)-\mathrm{tr}(d'PdP)-\mathrm{tr}(S'CeC^T).
\]

In Lean, `n` indexes basis functions and `m` occupied orbitals, so `C` may be rectangular. The integrals and orbitals are functions of a real number, and `EntryDeriv A A' x` says that each entry of `A` has the corresponding entry of `A'` as its derivative at `x`. The definitions `density`, `fock` and `energy` are the expressions above.

Orthonormality, `horth`, holds throughout some neighbourhood of `x`. The Fock equation `hFC` and the symmetry of the four integral matrices are required only at `x`. Differentiability of the orbitals is assumed, not derived from the self-consistency equations. Symmetry of `e` is proved.

The model energy also leaves out the repulsion between nuclei. The usual one-mode QED Hartree–Fock energy of a molecule includes that repulsion and the two-electron Coulomb and exchange terms, which enter the Fock matrix as well. The gradient then gains the corresponding derivative terms.

## Eliminating the orbital derivative

The product rule gives \(\mathrm{tr}(hP)'=\mathrm{tr}(h'P)+\mathrm{tr}(hP')\), and likewise for \(Q\). The last energy term gives four traces:

\[
\mathrm{tr}(dPdP)'=\mathrm{tr}(d'PdP)+\mathrm{tr}(dP'dP)+\mathrm{tr}(dPd'P)+\mathrm{tr}(dPdP').
\]

By cyclicity the third equals the first and the second equals the fourth. Half the sum is \(\mathrm{tr}(d'PdP)+\mathrm{tr}(dPdP')\), so

\[
E'=\mathrm{tr}(h'P)+\tfrac12\mathrm{tr}(Q'P)-\mathrm{tr}(d'PdP)+\mathrm{tr}(FP').
\]

Now \(P'=C'C^T+CC'^T\). Since \(h\), \(Q\), \(d\) and \(P\) are symmetric, so is \(F\), and transposition gives \(\mathrm{tr}(FC'C^T)=\mathrm{tr}(FCC'^T)\). With the Fock equation,

\[
\mathrm{tr}(FP')=2\,\mathrm{tr}(FCC'^T)=2\,\mathrm{tr}(SCeC'^T)=2\,\mathrm{tr}(C'^TSCe).
\]

Multiplying \(FC=SCe\) from the left by \(C^T\) gives \(e=C^TFC\), so \(e\) is symmetric. Differentiating orthonormality gives

\[
C'^TSC+C^TS'C+C^TSC'=0 .
\]

Multiply this by \(e\) on the right and take the trace. Because \(S\) and \(e\) are symmetric, \(\mathrm{tr}(C^TSC'e)=\mathrm{tr}(C'^TSCe)\). Hence

\[
2\,\mathrm{tr}(C'^TSCe)=-\mathrm{tr}(C^TS'Ce)=-\mathrm{tr}(S'CeC^T),
\]

which replaces \(\mathrm{tr}(FP')\) and completes the derivation.

## Orthonormality at one point is too little

A plausible misstatement asks for \(C^TSC=1\) only at \(x\), like the Fock equation. Take one basis function and one orbital, with \(h=S=1\), \(Q=d=0\) and \(C(t)=1+t\). At \(t=0\) the orbital is normalised and \(FC=SCe\) holds with \(e=1\). The energy \((1+t)^2\) has slope 2, but the gradient formula gives 0. Requiring the constraint to hold to first order as well rules out such examples.

## The Lean development

```lean
import Mathlib

open Matrix Topology

namespace QEDHartreeFockGradient

noncomputable section

variable {m n : Type*} [Fintype m] [Fintype n]

/-- The matrix function `A` has the derivative `A'` at `x`, entry by entry. -/
def EntryDeriv {m n : Type*} (A : ℝ → Matrix m n ℝ) (A' : Matrix m n ℝ) (x : ℝ) : Prop :=
  ∀ i j, HasDerivAt (fun t => A t i j) (A' i j) x

/-- The density matrix `P = C Cᵀ` of the occupied orbitals `C`. -/
def density (C : Matrix n m ℝ) : Matrix n n ℝ := C * Cᵀ

/-- The QED Fock matrix without Coulomb repulsion, `F = h + Q/2 - d P d`, with one-electron matrix
`h`, quadrupole-type matrix `Q` and coupled dipole matrix `d`. -/
def fock (h Q d P : Matrix n n ℝ) : Matrix n n ℝ := h + (1 / 2 : ℝ) • Q - d * P * d

/-- The energy `tr(hP) + tr(QP)/2 - tr(dPdP)/2`: one-electron energy and dipole self-energy. -/
def energy (h Q d P : Matrix n n ℝ) : ℝ :=
  (h * P).trace + (Q * P).trace / 2 - (d * P * d * P).trace / 2

/-- The product rule for matrix functions. -/
theorem EntryDeriv.mul {l m n : Type*} [Fintype m]
    {A : ℝ → Matrix l m ℝ} {B : ℝ → Matrix m n ℝ}
    {A' : Matrix l m ℝ} {B' : Matrix m n ℝ} {x : ℝ}
    (hA : EntryDeriv A A' x) (hB : EntryDeriv B B' x) :
    EntryDeriv (fun t => A t * B t) (A' * B x + A x * B') x := by
  intro i j
  have h : ∀ k ∈ (Finset.univ : Finset m), HasDerivAt (fun t => A t i k * B t k j)
      (A' i k * B x k j + A x i k * B' k j) x := fun k _ => (hA i k).fun_mul (hB k j)
  simpa only [Matrix.mul_apply, Matrix.add_apply, Finset.sum_add_distrib] using
    HasDerivAt.fun_sum h

/-- The derivative of a trace is the trace of the derivative. -/
theorem EntryDeriv.trace {A : ℝ → Matrix n n ℝ} {A' : Matrix n n ℝ} {x : ℝ}
    (hA : EntryDeriv A A' x) : HasDerivAt (fun t => (A t).trace) A'.trace x := by
  have h : ∀ i ∈ (Finset.univ : Finset n), HasDerivAt (fun t => A t i i) (A' i i) x :=
    fun i _ => hA i i
  simpa only [Matrix.trace, Matrix.diag_apply] using HasDerivAt.fun_sum h

/-- Along any differentiable path of integrals and density matrices, the density
change enters the energy derivative through `tr(F P')`, with `F` the QED Fock matrix. -/
theorem energy_hasDerivAt {h Q d P : ℝ → Matrix n n ℝ} {h' Q' d' P' : Matrix n n ℝ} {x : ℝ}
    (hh : EntryDeriv h h' x) (hQ : EntryDeriv Q Q' x) (hd : EntryDeriv d d' x)
    (hP : EntryDeriv P P' x) :
    HasDerivAt (fun t => energy (h t) (Q t) (d t) (P t))
      ((h' * P x).trace + (Q' * P x).trace / 2 - (d' * P x * d x * P x).trace
        + (fock (h x) (Q x) (d x) (P x) * P').trace) x := by
  have h1 := (hh.mul hP).trace
  have h2 := (hQ.mul hP).trace
  have h3 := (((hd.mul hP).mul hd).mul hP).trace
  -- cyclicity pairs the four terms of the exchange derivative
  have c1 : (d x * P' * d x * P x).trace = (d x * P x * d x * P').trace := by
    rw [Matrix.mul_assoc (d x * P'), Matrix.trace_mul_comm (d x * P') (d x * P x),
      ← Matrix.mul_assoc]
  have c2 : (d x * P x * d' * P x).trace = (d' * P x * d x * P x).trace := by
    rw [Matrix.mul_assoc (d x * P x), Matrix.trace_mul_comm (d x * P x) (d' * P x),
      ← Matrix.mul_assoc]
  unfold energy fock
  refine ((h1.fun_add (h2.div_const 2)).fun_sub (h3.div_const 2)).congr_deriv ?_
  simp only [Matrix.add_mul, Matrix.sub_mul, Matrix.smul_mul, Matrix.trace_add,
    Matrix.trace_sub, Matrix.trace_smul, smul_eq_mul]
  linear_combination (-1 / 2 : ℝ) * c1 + (-1 / 2 : ℝ) * c2

/-- For a symmetric Fock matrix and orbitals with `Cᵀ S C = 1` and `F C = S C e`,
the matrix `e` of Lagrange multipliers is symmetric. -/
theorem multiplier_isSymm [DecidableEq m] {F S : Matrix n n ℝ} {C : Matrix n m ℝ}
    {e : Matrix m m ℝ} (hF : F.IsSymm) (hC : Cᵀ * S * C = 1) (hFC : F * C = S * C * e) :
    e.IsSymm := by
  have he : e = Cᵀ * F * C := by
    rw [Matrix.mul_assoc, hFC, ← Matrix.mul_assoc, ← Matrix.mul_assoc, hC, Matrix.one_mul]
  unfold Matrix.IsSymm
  rw [he]
  simp only [Matrix.transpose_mul, Matrix.transpose_transpose, hF.eq, Matrix.mul_assoc]

/-- If `S` and `C` are differentiable at `x` and the orbitals stay orthonormal near `x`, the
product-rule expression for the derivative of `Cᵀ S C` at `x` is zero. -/
theorem orthonormality_deriv [DecidableEq m] {S : ℝ → Matrix n n ℝ} {C : ℝ → Matrix n m ℝ}
    {S' : Matrix n n ℝ} {C' : Matrix n m ℝ} {x : ℝ}
    (hS : EntryDeriv S S' x) (hC : EntryDeriv C C' x)
    (horth : ∀ᶠ t in 𝓝 x, (C t)ᵀ * S t * C t = 1) :
    (C'ᵀ * S x + (C x)ᵀ * S') * C x + (C x)ᵀ * S x * C' = 0 := by
  have hT : EntryDeriv (fun t => (C t)ᵀ) C'ᵀ x := fun i j => hC j i
  ext i j
  have h2 : HasDerivAt (fun t => ((C t)ᵀ * S t * C t) i j) 0 x := by
    refine (hasDerivAt_const x ((1 : Matrix m m ℝ) i j)).congr_of_eventuallyEq ?_
    filter_upwards [horth] with t ht
    rw [ht]
  exact (((hT.mul hS).mul hC) i j).unique h2

/-- For symmetric `F`, `S`, `e` with `F C = S C e`, an orbital change `C'` that respects
orthonormality to first order, for an overlap change `S'`, gives `tr(F P') = -tr(S' C e Cᵀ)`, where
`P' = C' Cᵀ + C C'ᵀ`. -/
theorem orbital_response {F S S' : Matrix n n ℝ} {C C' : Matrix n m ℝ} {e : Matrix m m ℝ}
    (hF : F.IsSymm) (hS : S.IsSymm) (he : e.IsSymm) (hFC : F * C = S * C * e)
    (hD : (C'ᵀ * S + Cᵀ * S') * C + Cᵀ * S * C' = 0) :
    (F * (C' * Cᵀ + C * C'ᵀ)).trace = -(S' * C * e * Cᵀ).trace := by
  have t1 : (F * (C * C'ᵀ)).trace = (C'ᵀ * S * C * e).trace := by
    rw [← Matrix.mul_assoc, hFC, Matrix.trace_mul_comm (S * C * e) C'ᵀ]
    simp only [Matrix.mul_assoc]
  have t2 : (F * (C' * Cᵀ)).trace = (F * (C * C'ᵀ)).trace := by
    rw [← Matrix.trace_transpose (F * (C * C'ᵀ)), Matrix.transpose_mul, Matrix.transpose_mul,
      Matrix.transpose_transpose, hF.eq, Matrix.trace_mul_comm F (C' * Cᵀ)]
  have t3 : (Cᵀ * S * C' * e).trace = (C'ᵀ * S * C * e).trace := by
    rw [← Matrix.trace_transpose (Cᵀ * S * C' * e)]
    simp only [Matrix.transpose_mul, Matrix.transpose_transpose, hS.eq, he.eq]
    rw [Matrix.trace_mul_comm e]
    simp only [Matrix.mul_assoc]
  -- the differentiated constraint, weighted with the multipliers
  have t4 := congrArg (fun M => (M * e).trace) hD
  simp only [Matrix.add_mul, Matrix.trace_add, Matrix.zero_mul, Matrix.trace_zero] at t4
  have t5 : (Cᵀ * S' * C * e).trace = (S' * C * e * Cᵀ).trace := by
    rw [Matrix.trace_mul_comm (S' * C * e) Cᵀ]
    simp only [Matrix.mul_assoc]
  rw [Matrix.mul_add, Matrix.trace_add]
  linarith

/-- The QED Hartree-Fock gradient for electrons without Coulomb repulsion: for differentiable
integrals and orbitals, symmetric integrals at `x`, orbitals orthonormal near `x` and `F C = S C e`
at `x`, the energy derivative contains derivatives of the integrals only. -/
theorem qed_hf_gradient [DecidableEq m] {h Q d S : ℝ → Matrix n n ℝ} {C : ℝ → Matrix n m ℝ}
    {h' Q' d' S' : Matrix n n ℝ} {C' : Matrix n m ℝ} {e : Matrix m m ℝ} {x : ℝ}
    (hh : EntryDeriv h h' x) (hQ : EntryDeriv Q Q' x) (hd : EntryDeriv d d' x)
    (hS : EntryDeriv S S' x) (hC : EntryDeriv C C' x)
    (sh : (h x).IsSymm) (sQ : (Q x).IsSymm) (sd : (d x).IsSymm) (sS : (S x).IsSymm)
    (horth : ∀ᶠ t in 𝓝 x, (C t)ᵀ * S t * C t = 1)
    (hFC : fock (h x) (Q x) (d x) (density (C x)) * C x = S x * C x * e) :
    HasDerivAt (fun t => energy (h t) (Q t) (d t) (density (C t)))
      ((h' * density (C x)).trace + (Q' * density (C x)).trace / 2
        - (d' * density (C x) * d x * density (C x)).trace
        - (S' * C x * e * (C x)ᵀ).trace) x := by
  have hT : EntryDeriv (fun t => (C t)ᵀ) C'ᵀ x := fun i j => hC j i
  have hP : EntryDeriv (fun t => density (C t)) (C' * (C x)ᵀ + C x * C'ᵀ) x := hC.mul hT
  have sF : (fock (h x) (Q x) (d x) (density (C x))).IsSymm := by
    unfold Matrix.IsSymm
    simp only [fock, density, Matrix.transpose_sub, Matrix.transpose_add,
      Matrix.transpose_smul, Matrix.transpose_mul, Matrix.transpose_transpose,
      sh.eq, sQ.eq, sd.eq, Matrix.mul_assoc]
  have hR := orbital_response sF sS (multiplier_isSymm sF horth.self_of_nhds hFC) hFC
    (orthonormality_deriv hS hC horth)
  refine (energy_hasDerivAt hh hQ hd hP).congr_deriv ?_
  linear_combination hR

/-- Overlap matrix of a two-function model whose first basis function changes its norm. -/
def modelS (t : ℝ) : Matrix (Fin 2) (Fin 2) ℝ := !![Real.exp (2 * t), 0; 0, 1]

/-- The occupied orbital of the model: the normalised first basis function. -/
def modelC (t : ℝ) : Matrix (Fin 2) (Fin 1) ℝ := !![Real.exp (-t); 0]

/-- The model orbital is orthonormal for every `t`; with the symmetric `h`, `Q`, `d` shown it
solves `F C = S C e` at `0` with `e = -1`, and `tr(S' C e Cᵀ) = -2` for `S' = diag(2, 0)`. -/
theorem qed_hf_gradient_witness :
    let h : Matrix (Fin 2) (Fin 2) ℝ := !![-1, 1 / 2; 1 / 2, 1]
    let Q : Matrix (Fin 2) (Fin 2) ℝ := !![2, 1; 1, 1]
    let d : Matrix (Fin 2) (Fin 2) ℝ := !![1, 1; 1, 0]
    let S' : Matrix (Fin 2) (Fin 2) ℝ := !![2, 0; 0, 0]
    let e : Matrix (Fin 1) (Fin 1) ℝ := !![(-1 : ℝ)]
    (∀ t, (modelC t)ᵀ * modelS t * modelC t = 1) ∧
    fock h Q d (density (modelC 0)) * modelC 0 = modelS 0 * modelC 0 * e ∧
    (S' * modelC 0 * e * (modelC 0)ᵀ).trace = -2 := by
  intro h Q d S' e
  refine ⟨fun t => ?_, ?_, ?_⟩
  · have ht : Real.exp (-t) * Real.exp (2 * t) * Real.exp (-t) = 1 := by
      rw [← Real.exp_add, ← Real.exp_add, show -t + 2 * t + -t = (0 : ℝ) by ring,
        Real.exp_zero]
    ext i j
    fin_cases i
    fin_cases j
    simpa [modelS, modelC, Matrix.mul_apply, Fin.sum_univ_succ] using ht
  · -- expand the products before the entries are inserted
    ext i j
    simp only [fock, density, Matrix.mul_apply, Matrix.sub_apply, Matrix.add_apply,
      Matrix.smul_apply, Matrix.transpose_apply, Fin.sum_univ_two, Finset.univ_unique,
      Finset.sum_singleton]
    fin_cases i <;> fin_cases j <;> simp [h, Q, d, e, modelS, modelC]
    norm_num
  · simp only [Matrix.trace, Matrix.diag_apply, Matrix.mul_apply, Matrix.transpose_apply,
      Fin.sum_univ_two, Finset.univ_unique, Finset.sum_singleton]
    simp [S', e, modelC]

end

end QEDHartreeFockGradient
```

```lean
#print axioms QEDHartreeFockGradient.qed_hf_gradient
-- 'QEDHartreeFockGradient.qed_hf_gradient' depends on axioms: [propext, Classical.choice, Quot.sound]
```

## From the product rule to the gradient

`EntryDeriv.mul` and `EntryDeriv.trace` supply the product and trace rules. In `energy_hasDerivAt` they differentiate the energy for any differentiable density path. The identities `c1` and `c2` are the two cyclic pairings, and `linear_combination` uses each with weight \(-\tfrac12\): `c1` collects the terms with \(P'\) into \(\mathrm{tr}(FP')\), and `c2` combines the two terms with \(d'\) into \(-\mathrm{tr}(d'PdP)\).

`multiplier_isSymm` proves \(e=C^TFC\) and transposes it. `orthonormality_deriv` computes the derivative of \(C^TSC\) in two ways: by the product rule, and as zero because the function is constant near `x`. Uniqueness of the derivative equates them.

`orbital_response` carries out the elimination. Step `t1` inserts the Fock equation, `t2` uses the symmetry of \(F\), and `t3` that of \(S\) and \(e\). Step `t4` is the differentiated constraint weighted with \(e\), `t5` is a cyclic rearrangement, and `linarith` combines them. The main theorem then proves \(F\) symmetric, obtains \(P'\) from the product rule, and substitutes this result into the energy derivative.

`qed_hf_gradient_witness` gives a two-function example in which the norm of the first basis function changes. It verifies orthonormality for every `t`, the Fock equation at 0 with \(e=-1\), and \(\mathrm{tr}(S'CeC^T)=-2\) for the stated `S'`. If \(h\), \(Q\) and \(d\) are held constant, a short calculation left out of the Lean code gives \(E(t)=-\tfrac12e^{-4t}\), whose slope 2 at \(t=0\) comes entirely from the overlap term. This path is an algebraic check and not a model of a molecule: the orbital solves the Fock equation only at \(t=0\), and for \(t<0\) the constant \(Q\) can no longer represent the square of the operator represented by \(d\).
